import Mathlib

/-!
# Sound velocity and loss in a crystal with one relaxation time

A longitudinal sound wave of angular frequency ω runs through a crystal whose phonon populations follow the strain with a single relaxation time τ. The complex modulus is C = c₁ + Δc·iωτ/(1 + iωτ), with real part C′ and imaginary part C″. Here c₁ is the modulus in the slow limit, and Δc is the amount by which the modulus is higher in the fast limit. The sound velocity is v₁ in the slow limit (first sound) and v₀ in the fast limit (zero sound).

In the theorems, D = Δc/c₁ is the relative relaxation strength and x = ωτ. The velocity ratio v₀/v₁ is √(1 + D). The loss is C″/C′ = D x/(1 + (1 + D)x²). To first order in D, the loss is D x/(1 + x²), and the velocity shift from first sound, relative to v₁, is (D/2) x²/(1 + x²).
-/

open Real

namespace SoundVelocityAndLossInA

/-- At ωτ = 1/√(1 + D), the loss C″/C′ equals D/(2√(1 + D)). -/
theorem loss_at_inv_sqrt_one_add_strength (D : ℝ) (hD : 0 < D) :
    D * (1 / √(1 + D)) / (1 + (1 + D) * (1 / √(1 + D)) ^ 2) = D / (2 * √(1 + D)) := by
  field_simp
  rw [Real.sq_sqrt (by positivity)]
  ring

/-- The velocity difference between zero sound and first sound, divided by the harmonic mean of the two velocities, equals D/(2√(1 + D)). -/
theorem velocity_step_over_harmonic_mean (D : ℝ) (hD : 0 < D) :
    (√(1 + D) - 1) * (1 + √(1 + D)) / (2 * √(1 + D)) = D / (2 * √(1 + D)) := by
  grind

/-- The first-order relative velocity shift divided by the first-order loss equals ωτ/2. -/
theorem first_order_shift_div_loss (x D : ℝ) (hx : 0 < x) (hD : 0 < D) :
    D / 2 * x ^ 2 / (1 + x ^ 2) / (D * x / (1 + x ^ 2)) = x / 2 := by
  field_simp

end SoundVelocityAndLossInA
